# The Hatano–Nelson chain for real g: a g-independent open spectrum and ring energies 2 cos(2πk/N + ig)

## Hopping amplitudes, units and indices

A single particle moves on a line of sites. It hops one site to the right with amplitude $e^{g}$ and one site to the left with amplitude $e^{-g}$, where $g$ is a real number measuring the non-reciprocity. For $g\neq 0$ the Hamiltonian is in general not Hermitian. How do its energies depend on $g$, and does it matter whether the line has ends or closes into a ring?

At $g=0$ the two amplitudes are equal and the hopping is called reciprocal. Energies are in units of this common amplitude, which is taken as $+1$, whereas many textbooks write $-t$. The letters $i$ and $j$ label sites, and $\mathrm{i}$ is the imaginary unit. The matrix element $H_{ij}$ is the amplitude for going from site $j$ to site $i$, so that $H$ acts on column vectors of amplitudes.

```lean
import Mathlib

open Matrix Polynomial

namespace HatanoNelson

noncomputable section
```

The open chain has $n$ sites, numbered $0,\dots,n-1$, and an on-site potential $V_i$. Its Hamiltonian $H_g$ acts as

$$(H_g\psi)_i = V_i\psi_i + e^{g}\psi_{i-1} + e^{-g}\psi_{i+1},$$

where terms that refer to sites beyond the ends are absent. In Lean the sites form the type `Fin n`, and the potential may be any complex function on them, so disorder and local gain or loss are included.

```lean
/-- Open Hatano-Nelson chain of `n` sites with on-site potential `V`, hopping `exp g` to the
right (from `j` to `j + 1`) and hopping `exp (-g)` to the left. -/
def openChain {n : ℕ} (V : Fin n → ℂ) (g : ℝ) : Matrix (Fin n) (Fin n) ℂ :=
  Matrix.of fun i j =>
    if i = j then V i
    else if i.val = j.val + 1 then Complex.exp (g : ℂ)
    else if j.val = i.val + 1 then Complex.exp (-(g : ℂ))
    else 0
```

The comparison between different values of $g$ uses the diagonal matrix $S_g=\mathrm{diag}(e^{gj})$. It is called `gauge`, but unlike an ordinary gauge transformation it is not unitary for real $g\ne0$ once $n\ge2$: it changes the size of the amplitudes and not their phase.

```lean
/-- The imaginary gauge transformation, which rescales the amplitude on site `j` by
`exp (g j)`. -/
def gauge (n : ℕ) (g : ℝ) : Matrix (Fin n) (Fin n) ℂ :=
  Matrix.diagonal fun j => Complex.exp ((g : ℂ) * (j.val : ℂ))
```

On the ring the sites are the residues modulo $N$, the Lean type `ZMod N`, and $i\pm1$ wraps around. There is no on-site potential here, so the ring results say nothing about the delocalisation that non-reciprocity causes in a disordered ring, for which the Hatano–Nelson model is known. The ring Hamiltonian $R_g$ acts as

$$(R_g\psi)_i = e^{g}\psi_{i-1}+e^{-g}\psi_{i+1}.$$

```lean
/-- For `N ≥ 1`, the Hatano-Nelson ring of `N` sites: site `i` receives amplitude `exp g` from site
`i - 1` and `exp (-g)` from site `i + 1`, the two terms being added if these sites coincide. -/
def ringChain (N : ℕ) (g : ℝ) : Matrix (ZMod N) (ZMod N) ℂ :=
  Matrix.of fun i j =>
    (if j = i - 1 then Complex.exp (g : ℂ) else 0) +
    (if j = i + 1 then Complex.exp (-(g : ℂ)) else 0)
```

The two terms are added, which matters only when the left and right neighbours coincide. For $N=2$ each off-diagonal element is $2\cosh g$, and for $N=1$ the single element is $2\cosh g$. Had the ring been defined by nested cases, as the open chain is, the first matching case would have won. At $N=2$ both off-diagonal elements would then be $e^{g}$ and the eigenvalues $\pm e^{g}$, so the energy formula below would need $N\ge3$. From $N=3$ on the two definitions agree.

The plane waves are $\psi^{(k)}_j=e^{2\pi\mathrm{i}kj/N}$. Here $k$ is an integer label modulo $N$, and the Bloch wave number times the lattice spacing is $2\pi k/N$. These vectors are unnormalised; the normalised ones are $N^{-1/2}e^{2\pi\mathrm{i}kj/N}$. The Lean function `ZMod.stdAddChar` sends a residue $m$ to $e^{2\pi\mathrm{i}m/N}$, and `[NeZero N]` says that $N\ge1$.

```lean
/-- The plane wave `exp (2 π i k j / N)` on the ring of `N ≥ 1` sites. -/
def planeWave (N : ℕ) [NeZero N] (k : ZMod N) : ZMod N → ℂ :=
  fun j => ZMod.stdAddChar (k * j)
```

The proposed energies are

$$E_k(g)=2\cos\!\Big(\frac{2\pi k}{N}+\mathrm{i}g\Big),$$

with `k.val` the representative of $k$ between $0$ and $N-1$.

```lean
/-- The Bloch energy `2 cos (2 π k / N + i g)` on the ring of `N ≥ 1` sites. -/
def energy (N : ℕ) [NeZero N] (g : ℝ) (k : ZMod N) : ℂ :=
  2 * Complex.cos (2 * (Real.pi : ℂ) * (k.val : ℂ) / (N : ℂ) + (g : ℂ) * Complex.I)
```

## Rescaling the amplitudes removes g from the open chain

Compare $H_gS_g$ with $S_gH_0$, element by element. On the diagonal both equal $V_je^{gj}$. For a hop to the right, from $j$ to $j+1$,

$$(H_gS_g)_{j+1,j}=e^{g}e^{gj}=e^{g(j+1)}=(S_gH_0)_{j+1,j}.$$

For a hop to the left, from $i+1$ to $i$,

$$(H_gS_g)_{i,i+1}=e^{-g}e^{g(i+1)}=e^{gi}=(S_gH_0)_{i,i+1}.$$

All other elements vanish, so $H_gS_g=S_gH_0$. In the proof, `split_ifs` produces these four cases, and the two hopping cases are settled by adding exponents.

```lean
/-- The imaginary gauge transformation carries the open chain with reciprocal hopping into the
open chain with non-reciprocity `g`, whatever the on-site potential. -/
theorem openChain_mul_gauge {n : ℕ} (V : Fin n → ℂ) (g : ℝ) :
    openChain V g * gauge n g = gauge n g * openChain V 0 := by
  ext i j
  simp only [gauge, Matrix.mul_diagonal, Matrix.diagonal_mul, openChain, Matrix.of_apply]
  split_ifs with h1 h2 h3
  · subst h1
    ring
  · -- a hop to the right gains one factor `exp g`
    rw [h2, ← Complex.exp_add, ← Complex.exp_add]
    congr 1
    push_cast
    ring
  · -- a hop to the left loses one factor `exp g`
    rw [h3, ← Complex.exp_add, ← Complex.exp_add]
    congr 1
    push_cast
    ring
  · ring
```

Since $S_gS_{-g}=1$, the relation gives $H_g=S_gH_0S_{-g}$. The matrices $AB$ and $BA$ have the same characteristic polynomial when $A$ and $B$ are square, so

$$\chi(H_g)=\chi\big(S_g\,(H_0S_{-g})\big)=\chi\big(H_0S_{-g}S_g\big)=\chi(H_0),$$

where $\chi(M)=\det(X-M)$. Two values $g$ and $g'$ are then compared through $0$. The `calc` block follows this chain of equalities, with `Matrix.charpoly_mul_comm` for the exchange of factors.

```lean
/-- The characteristic polynomial of the open Hatano-Nelson chain does not depend on the
non-reciprocity `g`, for any on-site potential. -/
theorem openChain_charpoly {n : ℕ} (V : Fin n → ℂ) (g g' : ℝ) :
    (openChain V g).charpoly = (openChain V g').charpoly := by
  have key : ∀ s : ℝ, (openChain V s).charpoly = (openChain V 0).charpoly := by
    intro s
    have hinv : gauge n s * gauge n (-s) = 1 := by
      simp only [gauge, Matrix.diagonal_mul_diagonal, ← Complex.exp_add]
      simp
    have hinv' : gauge n (-s) * gauge n s = 1 := mul_eq_one_comm.mp hinv
    calc (openChain V s).charpoly
        = (gauge n s * (openChain V 0 * gauge n (-s))).charpoly := by
          rw [← mul_assoc, ← openChain_mul_gauge, mul_assoc, hinv, mul_one]
      _ = (openChain V 0 * gauge n (-s) * gauge n s).charpoly :=
          Matrix.charpoly_mul_comm _ _
      _ = (openChain V 0).charpoly := by rw [mul_assoc, hinv', mul_one]
  rw [key g, key g']
```

The theorem holds for every length $n$ and every potential. It concerns energies with their algebraic multiplicities. For $g\ne0$ and $n\ge2$ the eigenvectors do change: if $H_0\varphi=E\varphi$, then $S_g\varphi$, with amplitudes $e^{gj}\varphi_j$, is an eigenvector of $H_g$ at the same energy. In a long chain without a potential, this weighting piles up every eigenvector towards one end when $g\ne0$, which is the non-Hermitian skin effect. A strongly disordered potential can keep eigenvectors localised in the interior.

On a ring the same rescaling breaks down at the bond that joins site $N-1$ to site $0$, because one full turn multiplies the amplitude by $e^{gN}$ and should return it to its starting value.

## Bloch energies from the two hopping phases

Write $\theta=2\pi k/N$. Euler's formula gives

$$2\cos(\theta+\mathrm{i}g)=e^{\mathrm{i}\theta-g}+e^{-\mathrm{i}\theta+g}=e^{g}e^{-\mathrm{i}\theta}+e^{-g}e^{\mathrm{i}\theta}.$$

Each hopping amplitude is multiplied by the phase between neighbouring sites. In the proof, `e1` and `e2` compute the two exponents using $\mathrm{i}^2=-1$.

```lean
/-- The Bloch energy is the sum of the two hopping amplitudes, `exp g` multiplied by the phase
factor of a plane wave over one step to the left and `exp (-g)` by that over one step to the right.
-/
theorem energy_eq_hopping_phases (N : ℕ) [NeZero N] (g : ℝ) (k : ZMod N) :
    energy N g k = Complex.exp (g : ℂ) * ZMod.stdAddChar (-k)
      + Complex.exp (-(g : ℂ)) * ZMod.stdAddChar k := by
  have h := ZMod.stdAddChar_coe (N := N) (k.val : ℤ)
  simp only [Int.cast_natCast, ZMod.natCast_zmod_val] at h
  rw [AddChar.map_neg_eq_inv, h, ← Complex.exp_neg, ← Complex.exp_add, ← Complex.exp_add,
    energy, Complex.cos]
  have e1 : (2 * (Real.pi : ℂ) * (k.val : ℂ) / (N : ℂ) + (g : ℂ) * Complex.I) * Complex.I
      = -(g : ℂ) + 2 * (Real.pi : ℂ) * Complex.I * (k.val : ℂ) / (N : ℂ) := by
    linear_combination (g : ℂ) * Complex.I_sq
  have e2 : -(2 * (Real.pi : ℂ) * (k.val : ℂ) / (N : ℂ) + (g : ℂ) * Complex.I) * Complex.I
      = (g : ℂ) + -(2 * (Real.pi : ℂ) * Complex.I * (k.val : ℂ) / (N : ℂ)) := by
    linear_combination (-(g : ℂ)) * Complex.I_sq
  rw [e1, e2]
  ring
```

Apply the ring Hamiltonian to a plane wave. Since $\psi^{(k)}_{j\mp1}=e^{\mp\mathrm{i}\theta}\psi^{(k)}_j$,

$$(R_g\psi^{(k)})_j=e^{g}\psi^{(k)}_{j-1}+e^{-g}\psi^{(k)}_{j+1}
=\big(e^{g}e^{-\mathrm{i}\theta}+e^{-g}e^{\mathrm{i}\theta}\big)\psi^{(k)}_j=E_k(g)\,\psi^{(k)}_j.$$

The intermediate statement `hop` is the first equality: the matrix–vector sum collapses to two terms. The symbol `*ᵥ` is the action of a matrix on a vector, and `•` is multiplication by a number.

```lean
/-- Every plane wave on the Hatano-Nelson ring is an eigenvector, with eigenvalue
`2 cos (2 π k / N + i g)`. -/
theorem ringChain_planeWave (N : ℕ) [NeZero N] (g : ℝ) (k : ZMod N) :
    ringChain N g *ᵥ planeWave N k = energy N g k • planeWave N k := by
  ext j
  have hop : (ringChain N g *ᵥ planeWave N k) j
      = Complex.exp (g : ℂ) * planeWave N k (j - 1)
        + Complex.exp (-(g : ℂ)) * planeWave N k (j + 1) := by
    simp [ringChain, Matrix.mulVec, dotProduct, add_mul, ite_mul, Finset.sum_add_distrib]
  have h1 : k * (j - 1) = -k + k * j := by ring
  have h2 : k * (j + 1) = k + k * j := by ring
  rw [hop, Pi.smul_apply, smul_eq_mul, energy_eq_hopping_phases]
  simp only [planeWave]
  rw [h1, h2, AddChar.map_add_eq_mul, AddChar.map_add_eq_mul]
  ring
```

Separating real and imaginary parts,

$$E_k(g)=2\cosh g\cos\theta-2\mathrm{i}\sinh g\sin\theta,$$

so for $g\ne0$ the ring energies lie on an ellipse in the complex plane with semi-axes $2\cosh g$ and $2|\sinh g|$.

## The plane waves exhaust the ring spectrum

It remains to show that no energy is missing and that multiplicities are right. Put the plane waves into the columns of a matrix $F$, and define $G$ by

$$F_{jk}=e^{2\pi\mathrm{i}kj/N},\qquad G_{kj}=\frac1N e^{-2\pi\mathrm{i}kj/N}.$$

Then

$$(FG)_{ij}=\frac1N\sum_{k}z^{k},\qquad z=e^{2\pi\mathrm{i}(i-j)/N}.$$

If $i=j$ the sum is $N$. If $i\ne j$, then $z\ne1$ while $z^N=1$, and the geometric sum $(z^N-1)/(z-1)$ vanishes. Hence $FG=1$, and for square matrices also $GF=1$.

The eigenvalue equations, collected column by column, read $R_gF=FD$ with $D=\mathrm{diag}(E_k(g))$. Therefore $R_g=FDG$, and exchanging factors as before,

$$\chi(R_g)=\chi(F\,(DG))=\chi(DGF)=\chi(D)=\prod_{k}\big(X-E_k(g)\big).$$

In the code, `hFG` is the orthogonality relation, with `AddChar.sum_mulShift` in place of the geometric sum, and `hHF` is the matrix form of the eigenvalue equation.

```lean
/-- The Bloch energies `2 cos (2 π k / N + i g)`, with `k` running over `ZMod N`, are the whole
spectrum of the ring, counted with algebraic multiplicity. -/
theorem ringChain_charpoly (N : ℕ) [NeZero N] (g : ℝ) :
    (ringChain N g).charpoly = ∏ k : ZMod N, (X - C (energy N g k)) := by
  let F : Matrix (ZMod N) (ZMod N) ℂ := Matrix.of fun j k => planeWave N k j
  let G : Matrix (ZMod N) (ZMod N) ℂ :=
    Matrix.of fun k j => (N : ℂ)⁻¹ * ZMod.stdAddChar (-(k * j))
  have hN : (N : ℂ) ≠ 0 := Nat.cast_ne_zero.mpr (NeZero.ne N)
  -- orthogonality of the plane waves
  have hFG : F * G = 1 := by
    ext i j
    have hsum : (F * G) i j
        = (N : ℂ)⁻¹ * ∑ k : ZMod N, (ZMod.stdAddChar (k * (i - j)) : ℂ) := by
      rw [Matrix.mul_apply, Finset.mul_sum]
      refine Finset.sum_congr rfl fun k _ => ?_
      have hk : k * (i - j) = k * i + -(k * j) := by ring
      rw [hk, AddChar.map_add_eq_mul]
      simp only [F, G, Matrix.of_apply, planeWave]
      ring
    rw [hsum, AddChar.sum_mulShift _ (ZMod.isPrimitive_stdAddChar N)]
    by_cases hij : i = j
    · subst hij
      simp [ZMod.card, hN]
    · simp [sub_eq_zero, hij]
  have hGF : G * F = 1 := mul_eq_one_comm.mp hFG
  have hHF : ringChain N g * F = F * Matrix.diagonal (energy N g) := by
    ext j k
    have h := congrFun (ringChain_planeWave N g k) j
    rw [Pi.smul_apply, smul_eq_mul] at h
    rw [Matrix.mul_diagonal]
    exact h.trans (mul_comm _ _)
  have hdiag : (Matrix.diagonal (energy N g)).charmatrix
      = Matrix.diagonal fun k => X - C (energy N g k) := by
    refine Matrix.ext fun i j => ?_
    by_cases hij : i = j
    · subst hij
      simp
    · simp [hij]
  calc (ringChain N g).charpoly
      = (F * (Matrix.diagonal (energy N g) * G)).charpoly := by
        rw [← mul_assoc, ← hHF, mul_assoc, hFG, mul_one]
    _ = (Matrix.diagonal (energy N g) * G * F).charpoly := Matrix.charpoly_mul_comm _ _
    _ = (Matrix.diagonal (energy N g)).charpoly := by rw [mul_assoc, hGF, mul_one]
    _ = ∏ k : ZMod N, (X - C (energy N g k)) := by
        rw [Matrix.charpoly, hdiag, Matrix.det_diagonal]
```

The product runs over all $N$ labels, so energies that coincide are counted as often as they occur.

## The ring spectrum returns to its reciprocal value only at g = 0

Suppose that $\chi(R_g)=\chi(R_0)$ for some real $g\ne0$. The uniform wave, $k=0$, has energy $E_0(g)=2\cos(\mathrm{i}g)=2\cosh g$, which is a root of the left side. It must also be a root of the right side, so for some $k$

$$2\cosh g=2\cos\frac{2\pi k}{N}.$$

But $\cosh g>1$ for $g\neq0$, while the cosine is at most $1$. This is a contradiction, and the converse is immediate. The proof evaluates both polynomials at `energy N g 0`, extracts the label `k` from the vanishing product, and ends with the two inequalities.

```lean
/-- On the ring the characteristic polynomial agrees with that of the reciprocal ring only when
`g = 0`. -/
theorem ringChain_charpoly_eq_iff (N : ℕ) [NeZero N] (g : ℝ) :
    (ringChain N g).charpoly = (ringChain N 0).charpoly ↔ g = 0 := by
  constructor
  · intro h
    by_contra hg
    rw [ringChain_charpoly, ringChain_charpoly] at h
    -- the uniform wave has energy `2 cosh g`, which must occur in the reciprocal spectrum
    have h0 := congrArg (Polynomial.eval (energy N g 0)) h
    simp only [Polynomial.eval_prod, Polynomial.eval_sub, Polynomial.eval_X,
      Polynomial.eval_C] at h0
    have hz : ∏ k : ZMod N, (energy N g 0 - energy N g k) = 0 :=
      Finset.prod_eq_zero (Finset.mem_univ 0) (sub_self _)
    rw [hz] at h0
    obtain ⟨k, -, hk⟩ := Finset.prod_eq_zero_iff.mp h0.symm
    have h1 : energy N g 0 = 2 * ((Real.cosh g : ℝ) : ℂ) := by
      simp [energy, Complex.cos_mul_I]
    have h2 : energy N 0 k = 2 * ((Real.cos (2 * Real.pi * k.val / N) : ℝ) : ℂ) := by
      simp only [energy, Complex.ofReal_zero, zero_mul, add_zero, Complex.ofReal_cos,
        Complex.ofReal_div, Complex.ofReal_mul, Complex.ofReal_ofNat, Complex.ofReal_natCast]
    rw [h1, h2] at hk
    have hc : Real.cosh g = Real.cos (2 * Real.pi * k.val / N) :=
      Complex.ofReal_injective (by linear_combination hk / 2)
    linarith [Real.cos_le_one (2 * Real.pi * k.val / N), Real.one_lt_cosh.mpr hg]
  · rintro rfl
    rfl

end

end HatanoNelson
```

The comparison is with the reciprocal ring only. Two non-zero values can share a spectrum: replacing $g$ by $-g$ exchanges the energies of $k$ and $-k$ and leaves the set unchanged.

The equivalence would fail if $g$ were allowed the imaginary value $2\pi\mathrm{i}/3$. On the ring with $N=3$ the energies then become $2\cos(2\pi(k-1)/3)$, which is the reciprocal spectrum with its labels shifted, although $g\ne0$. Physically, such a $g$ is a magnetic phase, and this value threads one flux quantum through the ring.

## What the two boundary conditions imply for a non-Hermitian chain

For $g\ne0$ and no on-site potential, energies computed with periodic boundary conditions cannot be taken over to a chain with ends, however long it is, although this is common practice for the bulk energies of large Hermitian crystals. With a real potential the open chain has the same energies as a real symmetric matrix, so they are all real; the ring without a potential has some energies that are not real when $N\ge3$ and $g\ne0$. These two observations are elementary consequences of the formulas and have no theorem of their own above.

The step from the matrices to an experiment is the assumption that a real system, for instance one with engineered gain and loss, is described by an effective one-particle Hamiltonian with these hopping amplitudes. That has to be justified separately for each system.

```lean
#print axioms HatanoNelson.openChain_charpoly
#print axioms HatanoNelson.ringChain_charpoly
#print axioms HatanoNelson.ringChain_charpoly_eq_iff
```

```
'HatanoNelson.openChain_charpoly' depends on axioms: [propext, Classical.choice, Quot.sound]
'HatanoNelson.ringChain_charpoly' depends on axioms: [propext, Classical.choice, Quot.sound]
'HatanoNelson.ringChain_charpoly_eq_iff' depends on axioms: [propext, Classical.choice, Quot.sound]
```
